import Mathlib

/-!
# Buffer strength of hydrogen–water gas against an oxygen leak

An ideal gas of H₂, H₂O, O₂ and inert N₂ fills a rigid vessel of volume V at fixed temperature T. Oxygen leaks in, nothing leaves, and H₂ + ½O₂ ⇌ H₂O stays at equilibrium, with constant Kq.

The gas holds hy moles of H₂ and w moles of H₂O; the leak leaves N = w + hy unchanged. The water fraction is y = w/N. With a = p(O₂)/p° and standard pressure p°, equilibrium gives ln a = 2 ln(y/(1−y)) − 2 ln Kq. Free O₂ amounts to cc·a moles, where cc = p°V/(RT), so the gas holds n = N·y + 2·cc·a moles of oxygen atoms.

The buffer strength is dn/d(ln a) = N·y(1−y)/2 + 2·cc·a. Its reciprocal is the sensitivity, written S when free O₂ is neglected (dn = N dy). In the theorems, log is the natural logarithm.
-/

open Real

namespace BufferStrengthOfHydrogenWaterGas

/-- The derivative of ln a = 2 ln(y/(1−y)) − 2 ln Kq with respect to y, divided by N, equals 2/(N·y(1−y)). This is the sensitivity S per mole of oxygen atoms, with free O₂ neglected. -/
theorem sensitivity_neglecting_free_oxygen (N Kq y : ℝ) (hN : 0 < N) (hKq : 0 < Kq) (hy : 0 < y) (hne : 1 - y ≠ 0)
    (hne1 : N * y * (1 - y) ≠ 0) :
    deriv (fun y ↦ 2 * log (y / (1 - y)) - 2 * log Kq) y / N = 2 / (N * y * (1 - y)) := by
  have hder : HasDerivAt (fun y ↦ 2 * log (y / (1 - y)) - 2 * log Kq) _ y :=
    ((((hasDerivAt_id' _).fun_div ((hasDerivAt_id' _).const_sub 1) hne).log (by positivity)).const_mul 2).sub_const (2 * log Kq)
  rw [hder.deriv]
  field_simp
  ring

/-- At fixed N, the buffer strength including free O₂, N·y(1−y)/2 + 2·cc·(y/(Kq(1−y)))², has slope 16·cc/Kq² with respect to y at y = 1/2. -/
theorem full_buffer_strength_slope_at_half_water_fraction (N Kq cc : ℝ) (hN : 0 < N) (hKq : 0 < Kq) (hcc : 0 < cc) (hne : Kq * (1 - 1 / 2) ≠ 0) :
    deriv (fun y ↦ N * y * (1 - y) / 2 + 2 * cc * (y / (Kq * (1 - y))) ^ 2) (1 / 2) = 16 * cc / Kq ^ 2 := by
  have hder : HasDerivAt (fun y ↦ N * y * (1 - y) / 2 + 2 * cc * (y / (Kq * (1 - y))) ^ 2) _ (1 / 2) :=
    ((((hasDerivAt_id' _).const_mul N).fun_mul ((hasDerivAt_id' _).const_sub 1)).div_const 2).fun_add ((((hasDerivAt_id' _).fun_div (((hasDerivAt_id' _).const_sub 1).const_mul Kq) (by positivity)).fun_pow 2).const_mul (2 * cc))
  rw [hder.deriv]
  grind

/-- With N = w + hy and y = w/(w + hy), the sensitivity S = 2/(N·y(1−y)) equals 2/w + 2/hy. -/
theorem sensitivity_eq_water_term_add_hydrogen_term (w hy : ℝ) (hw : 0 < w) (hhy : 0 < hy)
    (hne : (w + hy) * (w / (w + hy)) * (1 - w / (w + hy)) ≠ 0) :
    2 / ((w + hy) * (w / (w + hy)) * (1 - w / (w + hy))) = 2 / w + 2 / hy := by
  grind

/-- At a fixed amount of hydrogen hy, the derivative of S = 2/w + 2/hy with respect to the amount of water w is −2/w². -/
theorem sensitivity_slope_in_water_at_fixed_hydrogen (w hy : ℝ) (hw : 0 < w) (hhy : 0 < hy) :
    deriv (fun w ↦ 2 / w + 2 / hy) w = (-2) / w ^ 2 := by
  have hder : HasDerivAt (fun w ↦ 2 / w + 2 / hy) _ w :=
    ((hasDerivAt_const _ 2).fun_div (hasDerivAt_id' _) (by positivity)).add_const (2 / hy)
  rw [hder.deriv]
  ring

end BufferStrengthOfHydrogenWaterGas
